import Mathlib

/-!
# Two-stage damage accumulation in an ion-implanted crystal

Randomly and independently landing ions convert cells of an initially perfect crystal layer irreversibly, at most one step per impact, from perfect crystal (A) to defect clusters (B) to heavy disorder (C). The constant cross-sections are a for A → B and b for B → C, with a ≠ b.

In the theorems on derivatives in fluence, x is the fluence (ions per unit area). The fraction in A is exp(−ax), the fraction in B is fB = a/(b − a)·(exp(−ax) − exp(−bx)), and the fraction in C is 1 − (b·exp(−ax) − a·exp(−bx))/(b − a). A summed damage signal weights B by w and C by 1.

In the theorem on the peak height, x is instead the ratio b/a, and −x·log x/(x − 1) is the natural logarithm of the maximum of fB over fluence. These expressions are taken as given.
-/

open Real

namespace TwoStageDamageAccumulationInAn

/-- The derivative of the cluster fraction fB with respect to the fluence x equals a times the perfect-crystal fraction exp(−ax), minus b times fB. -/
theorem cluster_fraction_derivative_in_fluence (a b x fB : ℝ) (ha : 0 < a) (hb : 0 < b) (hx : 0 < x) (hne : b - a ≠ 0)
    (efB : fB = a / (b - a) * (exp ((-a) * x) - exp ((-b) * x))) :
    deriv (fun x ↦ a / (b - a) * (exp ((-a) * x) - exp ((-b) * x))) x = a * exp ((-a) * x) - b * fB := by
  subst efB
  have hder : HasDerivAt (fun x ↦ a / (b - a) * (exp ((-a) * x) - exp ((-b) * x))) _ x :=
    (((hasDerivAt_id' _).const_mul (-a)).exp.fun_sub ((hasDerivAt_id' _).const_mul (-b)).exp).const_mul (a / (b - a))
  rw [hder.deriv]
  field_simp
  ring

/-- The derivative of the heavily damaged fraction with respect to the fluence x equals b times the cluster fraction fB. -/
theorem heavily_damaged_fraction_derivative_in_fluence (a b x fB : ℝ) (ha : 0 < a) (hb : 0 < b) (hx : 0 < x) (hne : b - a ≠ 0)
    (efB : fB = a / (b - a) * (exp ((-a) * x) - exp ((-b) * x))) :
    deriv (fun x ↦ 1 - (b * exp ((-a) * x) - a * exp ((-b) * x)) / (b - a)) x = b * fB := by
  subst efB
  have hder : HasDerivAt (fun x ↦ 1 - (b * exp ((-a) * x) - a * exp ((-b) * x)) / (b - a)) _ x :=
    (((((hasDerivAt_id' _).const_mul (-a)).exp.const_mul b).fun_sub (((hasDerivAt_id' _).const_mul (-b)).exp.const_mul a)).div_const (b - a)).const_sub 1
  rw [hder.deriv]
  ring

/-- For a positive cross-section ratio x = b/a other than 1, the logarithm of the peak height, −x·log x/(x − 1), has the derivative −(x − 1 − log x)/(x − 1)² with respect to that ratio. -/
theorem log_peak_height_derivative_in_cross_section_ratio (x : ℝ) (hx : 0 < x) (hne : x - 1 ≠ 0) (hne1 : (x - 1) ^ 2 ≠ 0) :
    deriv (fun x ↦ (-x) * log x / (x - 1)) x = (-(x - 1 - log x)) / (x - 1) ^ 2 := by
  have hder : HasDerivAt (fun x ↦ (-x) * log x / (x - 1)) _ x :=
    ((hasDerivAt_id' _).fun_neg.fun_mul ((hasDerivAt_id' _).log (by positivity))).fun_div ((hasDerivAt_id' _).sub_const 1) hne
  rw [hder.deriv]
  field_simp
  ring

/-- The summed damage signal, w times the cluster fraction plus the heavily damaged fraction, has the derivative w·a·exp(−ax) + (1 − w)·b·fB with respect to the fluence x. -/
theorem summed_damage_signal_derivative_in_fluence (a b x w fB : ℝ) (ha : 0 < a) (hb : 0 < b) (hx : 0 < x) (hw : 0 < w) (hne : b - a ≠ 0)
    (efB : fB = a / (b - a) * (exp ((-a) * x) - exp ((-b) * x))) :
    deriv (fun x ↦ w * (a / (b - a) * (exp ((-a) * x) - exp ((-b) * x))) + (1 - (b * exp ((-a) * x) - a * exp ((-b) * x)) / (b - a))) x = w * a * exp ((-a) * x) + (1 - w) * b * fB := by
  subst efB
  have hder : HasDerivAt (fun x ↦ w * (a / (b - a) * (exp ((-a) * x) - exp ((-b) * x))) + (1 - (b * exp ((-a) * x) - a * exp ((-b) * x)) / (b - a))) _ x :=
    (((((hasDerivAt_id' _).const_mul (-a)).exp.fun_sub ((hasDerivAt_id' _).const_mul (-b)).exp).const_mul (a / (b - a))).const_mul w).fun_add ((((((hasDerivAt_id' _).const_mul (-a)).exp.const_mul b).fun_sub (((hasDerivAt_id' _).const_mul (-b)).exp.const_mul a)).div_const (b - a)).const_sub 1)
  rw [hder.deriv]
  field_simp
  ring

end TwoStageDamageAccumulationInAn
